import Mathlib

/-!
# Line height and the time to a critical electromigration void

Electrons flow from a via into a metal line of height hs and width ws, and a void grows from zero volume at the line's upstream end. At the critical length L1 it fills the line's cross-section between flat faces. Metal drifts at constant mean velocity c1·j1/hs in the line, where j1 is the current density's magnitude. Atoms move only in a cap layer of fixed thickness δ, so c1 = δDZeρ/(kT), with layer diffusion coefficient D, effective charge number's magnitude Z, elementary charge e, line resistivity ρ, Boltzmann constant k and temperature T. The via replaces the fraction kap·hs of the metal volume leaving through the line; kap is this fraction per unit line height and does not depend on hs. For a blocked via the fraction is zero. The current's magnitude is cu, so j1 = cu/(ws·hs).
-/

open Real

namespace LineHeightAndTheTimeTo

/-- For a via that supplies metal, at fixed current density in the line, the logarithmic derivative of the time to the critical void length with respect to the logarithm of the line height is 1/(1 − q), where q = kap·hs is the replaced fraction. -/
theorem log_deriv_void_time_height_open_via (hs L1 kap c1 j1 : ℝ) (hhs : 0 < hs) (hL1 : 0 < L1) (hkap : 0 < kap) (hc1 : 0 < c1)
    (hj1 : 0 < j1) (hne : c1 * j1 * (1 - kap * hs) ≠ 0) (hne1 : 1 - kap * hs ≠ 0) :
    hs * deriv (fun hs ↦ log (L1 * hs / (c1 * j1 * (1 - kap * hs)))) hs = 1 / (1 - kap * hs) := by
  have hder : HasDerivAt (fun hs ↦ log (L1 * hs / (c1 * j1 * (1 - kap * hs)))) _ hs :=
    (((hasDerivAt_id' _).const_mul L1).fun_div ((((hasDerivAt_id' _).const_mul kap).const_sub 1).const_mul (c1 * j1)) hne).log (by positivity)
  rw [hder.deriv]
  field_simp
  ring

/-- For a blocked via, at fixed total current and line width, the logarithmic derivative of the time to the critical void length with respect to the logarithm of the line height is 2. -/
theorem log_deriv_void_time_height_blocked_via_fixed_current (hs ws L1 c1 cu : ℝ) (hhs : 0 < hs) (hws : 0 < ws) (hL1 : 0 < L1) (hc1 : 0 < c1)
    (hcu : 0 < cu) :
    hs * deriv (fun hs ↦ log (L1 * hs / (c1 * cu / (ws * hs)))) hs = 2 := by
  have hder : HasDerivAt (fun hs ↦ log (L1 * hs / (c1 * cu / (ws * hs)))) _ hs :=
    (((hasDerivAt_id' _).const_mul L1).fun_div ((hasDerivAt_const _ (c1 * cu)).fun_div ((hasDerivAt_id' _).const_mul ws) (by positivity)) (by positivity)).log (by positivity)
  rw [hder.deriv]
  field_simp
  ring

end LineHeightAndTheTimeTo
